import Mathlib

/-!
# The minimax EWMA weight for a polishing process with uncertain gain

In wafer polishing, the removed thickness is gain × time + offset. The offset is a random walk with shock variance σ², and readings are exact. An EWMA controller with weight L, model gain b0 and target T updates its offset estimate from aold to anew. A wafer with gain r·b0, offset d and polish time u1 loses thickness y1. The next has time u2, offset d+sh and, if the pad wears, gain rn·b0.

For constant r with |1−rL|<1, σ² divided by the long-run error variance is p(r,L) = 1−(1−rL)² = 2rL−r²L². The unknown gain ratio r lies in [r1,r2]. The weight Ls = 2/(r1+r2) minimises the worst variance, and ps = (r2−r1)/(r1+r2) is the largest |1−r·Ls|. Averaging r1 and r2 with weights w1 = r2/(r1+r2) and w2 = r1/(r1+r2) gives the mean m1 and the mean square S1.
-/

open Real

namespace TheMinimaxEwmaWeightForA

/-- At constant gain, the next wafer's error from the target is (1 − rL) times the present error y1 − T, plus the shock sh. This is stated for positive r, L, b0, T, aold, d and sh. -/
theorem output_error_recursion_at_constant_gain (r L b0 T aold d sh u1 y1 anew u2 : ℝ) (hr : 0 < r) (hL : 0 < L) (hb0 : 0 < b0)
    (hT : 0 < T) (haold : 0 < aold) (hd : 0 < d) (hsh : 0 < sh) (eu1 : u1 = (T - aold) / b0)
    (ey1 : y1 = r * b0 * u1 + d) (eanew : anew = L * (y1 - b0 * u1) + (1 - L) * aold)
    (eu2 : u2 = (T - anew) / b0) :
    r * b0 * u2 + d + sh - T = (1 - r * L) * (y1 - T) + sh := by
  subst eu2 eanew ey1 eu1
  field_simp
  ring

/-- For ps = (r2 − r1)/(r1 + r2), the variance ratio 1/(1 − ps²) equals (r1 + r2)²/(4·r1·r2). -/
theorem worst_variance_ratio_closed_form (r1 r2 ps : ℝ) (hr1 : 0 < r1) (hr2 : 0 < r2) (hne : 1 - ps ^ 2 ≠ 0)
    (eps : ps = (r2 - r1) / (r1 + r2)) :
    1 / (1 - ps ^ 2) = (r1 + r2) ^ 2 / (4 * r1 * r2) := by
  subst eps
  grind

/-- For L > 0, the mean of 2rL − r²L² over the end ratios r1 and r2, with weights w1 and w2, equals m1²/S1 − S1·(L − m1/S1)². -/
theorem weighted_reciprocal_variance_completed_square (r1 r2 L w1 w2 S1 m1 : ℝ) (hr1 : 0 < r1) (hr2 : 0 < r2) (hL : 0 < L)
    (ew1 : w1 = r2 / (r1 + r2)) (ew2 : w2 = r1 / (r1 + r2))
    (eS1 : S1 = w1 * r1 ^ 2 + w2 * r2 ^ 2) (em1 : m1 = w1 * r1 + w2 * r2) :
    w1 * (2 * r1 * L - r1 ^ 2 * L ^ 2) + w2 * (2 * r2 * L - r2 ^ 2 * L ^ 2) = m1 ^ 2 / S1 - S1 * (L - m1 / S1) ^ 2 := by
  subst em1 eS1 ew2 ew1
  field_simp
  ring

/-- The weighted mean square of the end ratios divided by the square of their weighted mean, S1/m1², equals (r1 + r2)²/(4·r1·r2). -/
theorem mean_square_over_squared_mean_of_end_ratios (r1 r2 w1 w2 S1 m1 : ℝ) (hr1 : 0 < r1) (hr2 : 0 < r2) (ew1 : w1 = r2 / (r1 + r2))
    (ew2 : w2 = r1 / (r1 + r2)) (eS1 : S1 = w1 * r1 ^ 2 + w2 * r2 ^ 2)
    (em1 : m1 = w1 * r1 + w2 * r2) :
    S1 / m1 ^ 2 = (r1 + r2) ^ 2 / (4 * r1 * r2) := by
  subst em1 eS1 ew2 ew1
  field_simp
  ring

/-- The weighted mean of the end ratios divided by their weighted mean square, m1/S1, equals the weight Ls = 2/(r1 + r2). -/
theorem mean_over_mean_square_eq_minimax_weight (r1 r2 Ls w1 w2 S1 m1 : ℝ) (hr1 : 0 < r1) (hr2 : 0 < r2) (eLs : Ls = 2 / (r1 + r2))
    (ew1 : w1 = r2 / (r1 + r2)) (ew2 : w2 = r1 / (r1 + r2))
    (eS1 : S1 = w1 * r1 ^ 2 + w2 * r2 ^ 2) (em1 : m1 = w1 * r1 + w2 * r2) :
    m1 / S1 = Ls := by
  subst em1 eS1 ew2 ew1 eLs
  field_simp
  ring

/-- At the weight Ls, the difference between p(r, Ls) = 2r·Ls − r²·Ls² and 4·r1·r2/(r1 + r2)² equals Ls²·(r − r1)·(r2 − r). -/
theorem reciprocal_variance_gap_factorises (r r1 r2 Ls : ℝ) (hr : 0 < r) (hr1 : 0 < r1) (hr2 : 0 < r2) (eLs : Ls = 2 / (r1 + r2)) :
    2 * r * Ls - r ^ 2 * Ls ^ 2 - 4 * r1 * r2 / (r1 + r2) ^ 2 = Ls ^ 2 * (r - r1) * (r2 - r) := by
  subst eLs
  field_simp
  ring

/-- If the gain ratio changes from r to rn between two wafers, the next error is (1 − rL) times the present error, plus the shock sh, plus the extra term (rn − r)·b0·u2. This is stated for positive r, rn, L, b0, T, aold, d and sh. -/
theorem output_error_recursion_with_changing_gain (r rn L b0 T aold d sh u1 y1 anew u2 : ℝ) (hr : 0 < r) (hrn : 0 < rn) (hL : 0 < L)
    (hb0 : 0 < b0) (hT : 0 < T) (haold : 0 < aold) (hd : 0 < d) (hsh : 0 < sh)
    (eu1 : u1 = (T - aold) / b0) (ey1 : y1 = r * b0 * u1 + d)
    (eanew : anew = L * (y1 - b0 * u1) + (1 - L) * aold) (eu2 : u2 = (T - anew) / b0) :
    rn * b0 * u2 + d + sh - T = (1 - r * L) * (y1 - T) + sh + (rn - r) * b0 * u2 := by
  subst eu2 eanew ey1 eu1
  field_simp
  ring

end TheMinimaxEwmaWeightForA
